import Mathlib

/-!
# Strain sharing and bending stiffness of a free Si/SiGe multilayer bar

A long, free bar consists of N coherently bonded, linearly elastic periods, each a Si sheet (thickness t₁, Young's modulus E₁ along the bar) on a SiGe layer (t₂, E₂). The Poisson ratios are equal, the lattice misfit is e, and the period is p = t₁ + t₂. When end couples keep the bar straight, zero axial force gives the Si strain eφ, where φ = r/(1 + r) and r = E₂t₂/(E₁t₁). Without them the bar bends, with bending stiffness per unit width

D = (Kp²/12)[N² − 1 + (1 − φ)(1 − f)² + φf² + 3φ(1 − φ)],

where K = N(E₁t₁ + E₂t₂) and f = t₂/p.

In the theorems, rs is the stiffness ratio r, fs the SiGe thickness fraction f, ps the SiGe share φ of the axial stiffness, and x the modulus ratio E₂/E₁.
-/

open Real

namespace StrainSharingAndBendingStiffnessOf

/-- For a stiffness ratio r > 0, the logarithmic sensitivity r · d(ln φ)/dr of the SiGe stiffness share φ = r/(1 + r) equals 1 − φ. -/
theorem log_sensitivity_of_stiffness_share_to_stiffness_ratio (rs : ℝ) (hrs : 0 < rs) :
    rs * deriv (fun rs ↦ log (rs / (1 + rs))) rs = 1 - rs / (1 + rs) := by
  have hder : HasDerivAt (fun rs ↦ log (rs / (1 + rs))) _ rs :=
    ((hasDerivAt_id' _).fun_div ((hasDerivAt_id' _).const_add 1) (by positivity)).log (by positivity)
  rw [hder.deriv]
  field_simp

/-- At fixed thickness fraction f, the derivative of the SiGe stiffness share φ = xf/(1 − f + xf) with respect to the modulus ratio x equals f(1 − f) at x = 1. -/
theorem slope_of_stiffness_share_at_equal_moduli (fs : ℝ) (hfs : 0 < fs) (hne : 1 - fs + 1 * fs ≠ 0) :
    deriv (fun x ↦ x * fs / (1 - fs + x * fs)) 1 = fs * (1 - fs) := by
  have hder : HasDerivAt (fun x ↦ x * fs / (1 - fs + x * fs)) _ 1 :=
    ((hasDerivAt_id' _).mul_const fs).fun_div (((hasDerivAt_id' _).mul_const fs).const_add (1 - fs)) (by positivity)
  rw [hder.deriv]
  ring

/-- The terms other than N² in the bracket of the bending stiffness D sum to −(φ − f)(3φ + f − 2). -/
theorem bending_stiffness_correction_factorizes (fs ps : ℝ) (hfs : 0 < fs) (hps : 0 < ps) :
    (-1) + (1 - ps) * (1 - fs) ^ 2 + ps * fs ^ 2 + 3 * ps * (1 - ps) = (-(ps - fs)) * (3 * ps + fs - 2) := by
  ring

end StrainSharingAndBendingStiffnessOf
